import Mathlib

/-!
# Level shifts and mode density in chaos-assisted tunnelling

In chaos-assisted tunnelling, a regular state of each mirror parity is shifted by lossless coupling to chaotic levels of that parity. Levels and couplings are frequencies. Here y is the magnitude of the shift, w the magnitude of the coupling, and p the density of chaotic levels per parity.

The following are premises. The detuning between the unshifted regular state and a chaotic level is uniformly distributed with density p. For a single chaotic level, its magnitude is w²/y − y. For an evenly spaced ladder with equal couplings, its magnitude relative to the nearest rung is arctan(πpw²/y)/(πp) − y. In a flat, mirror-symmetric microwave cavity of area aa, the area term of Weyl's law counts aa·(2π·ff/cc)²/(4π) modes below the frequency ff, half in each parity, where cc is the speed of light. All variables are positive.
-/

open Real

namespace LevelShiftsAndModeDensityIn

/-- For a single chaotic level, minus the derivative of the detuning magnitude w²/y − y with respect to the shift magnitude y equals w²/y² + 1. -/
theorem two_level_detuning_jacobian (y w : ℝ) (hy : 0 < y) (hw : 0 < w) :
    -deriv (fun y ↦ w ^ 2 / y - y) y = w ^ 2 / y ^ 2 + 1 := by
  have hder : HasDerivAt (fun y ↦ w ^ 2 / y - y) _ y :=
    ((hasDerivAt_const _ (w ^ 2)).fun_div (hasDerivAt_id' _) (by positivity)).fun_sub (hasDerivAt_id' _)
  rw [hder.deriv]
  ring

/-- For the ladder, −p times the derivative of the detuning magnitude with respect to the shift magnitude y equals γ/[π(y² + γ²)] + p, with γ = πpw². This is a Cauchy density of half-width γ plus the constant level density p. -/
theorem ladder_detuning_jacobian_gives_cauchy_plus_constant (y w p : ℝ) (hy : 0 < y) (hw : 0 < w) (hp : 0 < p) :
    (-p) * deriv (fun y ↦ arctan (π * p * w ^ 2 / y) / (π * p) - y) y = π * p * w ^ 2 / (π * (y ^ 2 + (π * p * w ^ 2) ^ 2)) + p := by
  have hder : HasDerivAt (fun y ↦ arctan (π * p * w ^ 2 / y) / (π * p) - y) _ y :=
    (((hasDerivAt_const _ (π * p * w ^ 2)).fun_div (hasDerivAt_id' _) (by positivity)).arctan.div_const (π * p)).fun_sub (hasDerivAt_id' _)
  rw [hder.deriv]
  field_simp
  ring

/-- Half the derivative of the area term of Weyl's law with respect to the frequency ff, which is that term's mode density per parity, equals π·aa·ff/cc². -/
theorem weyl_mode_density_per_parity (aa ff cc : ℝ) (haa : 0 < aa) (hff : 0 < ff) (hcc : 0 < cc) :
    deriv (fun ff ↦ aa * (2 * π * ff / cc) ^ 2 / (4 * π)) ff / 2 = π * aa * ff / cc ^ 2 := by
  have hder : HasDerivAt (fun ff ↦ aa * (2 * π * ff / cc) ^ 2 / (4 * π)) _ ff :=
    (((((hasDerivAt_id' _).const_mul (2 * π)).div_const cc).fun_pow 2).const_mul aa).div_const (4 * π)
  rw [hder.deriv]
  grind

end LevelShiftsAndModeDensityIn
